import Mathlib

/-!
# Composition profile of an axial heterojunction grown from a droplet

A well-mixed liquid droplet feeds a III–V wire of radius r, which grows axially through a flat interface of area π·r². The droplet holds a constant number Nn of group-III atoms, of elements A and B, and loses group-III atoms only to the solid. The grown solid does not interdiffuse. At z = 0 the supply changes abruptly; z is the length grown since then. From then on, s is the constant fraction of A in the captured group-III supply. The fraction of A on the group-III sites of the solid is K times the fraction of A among the group-III atoms in the liquid, with constant K. Om is the solid volume per III–V pair, x0 the solid fraction of A at the switch, and xz that at length z. The profile is xz = s + (x0 − s)·exp(−z/ls), with the grading length ls = Nn·Om/(K·π·r²).
-/

open Real

namespace CompositionProfileOfAnAxialHeterojunction

/-- The exponential profile satisfies the balance of A atoms in the droplet per grown length: Nn/K times the derivative of the solid fraction with respect to z equals π·r²/Om times (s − xz). -/
theorem exponential_profile_satisfies_atom_balance (z Nn Om K r x0 s ls xz : ℝ) (hz : 0 < z) (hNn : 0 < Nn) (hOm : 0 < Om) (hK : 0 < K)
    (hr : 0 < r) (hx0 : 0 < x0) (hs : 0 < s) (els : ls = Nn * Om / (K * π * r ^ 2))
    (exz : xz = s + (x0 - s) * exp ((-z) / ls)) :
    Nn / K * deriv (fun z ↦ s + (x0 - s) * exp ((-z) / (Nn * Om / (K * π * r ^ 2)))) z = π * r ^ 2 / Om * (s - xz) := by
  subst exz els
  have hder : HasDerivAt (fun z ↦ s + (x0 - s) * exp ((-z) / (Nn * Om / (K * π * r ^ 2)))) _ z :=
    (((hasDerivAt_id' _).fun_neg.div_const (Nn * Om / (K * π * r ^ 2))).exp.const_mul (x0 - s)).const_add s
  rw [hder.deriv]
  field_simp
  ring

/-- At z = 0 the exponential profile takes the value x0. -/
theorem profile_at_switch_eq_initial_fraction (Nn Om K r x0 s : ℝ) (hNn : 0 < Nn) (hOm : 0 < Om) (hK : 0 < K) (hr : 0 < r)
    (hx0 : 0 < x0) (hs : 0 < s) :
    s + (x0 - s) * exp ((-0) / (Nn * Om / (K * π * r ^ 2))) = x0 := by
  norm_num

end CompositionProfileOfAnAxialHeterojunction
